import Mathlib

/-!
# Two-tap equalisation and the step response of a two-pole link

A linear data link with unit gain at zero frequency carries bits of duration T and is sampled at the end of each bit. First the link has one pole with time constant τ, and p = exp(−T/τ). The data values of the previous and the current bit are x and y, both taken as positive. During the current bit the two-tap transmitter holds the level (y − p·x)/(1 + p), and the link adds 1 − p times this level to p times the previous sample.

Then the link has two poles with different time constants s1 and s2. S is its response at time t > 0 after a unit step at the input, starting from rest.
-/

open Real

namespace TwoTapEqualisationAndTheStep

/-- If the previous sample is (1 − p)/(1 + p) times the previous data value x, the one-pole link with the two-tap transmit level gives a new sample of (1 − p)/(1 + p) times the current data value y. The contributions of x cancel. -/
theorem two_tap_sample_free_of_previous_bit (x y p : ℝ) (hx : 0 < x) (hy : 0 < y) (hp : 0 < p) :
    p * (1 - p) / (1 + p) * x + (1 - p) * (y - p * x) / (1 + p) = (1 - p) / (1 + p) * y := by
  ring

/-- The two-pole step response S satisfies the first-order equation of the pole s1 driven by 1 − exp(−t/s2), the unit step response of the pole s2. -/
theorem two_pole_step_response_satisfies_cascade_equation (t s1 s2 S : ℝ) (ht : 0 < t) (hs1 : 0 < s1) (hs2 : 0 < s2) (hne : s1 - s2 ≠ 0)
    (eS : S = 1 - (s1 * exp ((-t) / s1) - s2 * exp ((-t) / s2)) / (s1 - s2)) :
    s1 * deriv (fun t ↦ 1 - (s1 * exp ((-t) / s1) - s2 * exp ((-t) / s2)) / (s1 - s2)) t + S = 1 - exp ((-t) / s2) := by
  subst eS
  have hder : HasDerivAt (fun t ↦ 1 - (s1 * exp ((-t) / s1) - s2 * exp ((-t) / s2)) / (s1 - s2)) _ t :=
    (((((hasDerivAt_id' _).fun_neg.div_const s1).exp.const_mul s1).fun_sub (((hasDerivAt_id' _).fun_neg.div_const s2).exp.const_mul s2)).div_const (s1 - s2)).const_sub 1
  rw [hder.deriv]
  field_simp
  ring

end TwoTapEqualisationAndTheStep
